import Mathlib

/-!
# Writing times of raster and vector beams and their crossover

A beam of current Js delivers dose Ds (charge per area) to non-overlapping figures, ms per unit area, covering a fraction c of area As. A raster writer sweeps all square pixels (side ps), taking T_R = As·Ds/Js. A vector writer exposes only the figures, settling for time tt before each, taking T_V = c·As·Ds/Js + ms·As·tt. Other delays are neglected unless stated. The speed-up is T_R/T_V, and θ = ms·tt·Js/Ds. At a crossover the times are equal.

The letters x, y, z vary. In theorems containing As, y is c, x the raster line length and z the return time per line. In the speed-up slope, y is θ and x is 1−c. In the crossover period, y is Js·tt/Ds and z the squared hole radius. In the crossover current, y is its value without line return and x is (return time)/(ps·line length·ms·tt).
-/

open Real

namespace WritingTimesOfRasterAndVector

/-- At coverage y, the raster time divided by the vector time equals 1/(y + θ), where θ = ms·tt·Js/Ds. -/
theorem speedup_eq_inverse_of_coverage_plus_theta (y Ds Js ms tt As : ℝ) (hy : 0 < y) (hDs : 0 < Ds) (hJs : 0 < Js) (hms : 0 < ms)
    (htt : 0 < tt) (hAs : 0 < As) :
    As * Ds / Js / (y * As * Ds / Js + ms * As * tt) = 1 / (y + ms * tt * Js / Ds) := by
  field_simp

/-- With θ = y held fixed, the derivative of the speed-up 1/(1 − x + y) with respect to the empty fraction x, taken at x = 0, is 1/(1 + y)². -/
theorem speedup_slope_in_empty_fraction_at_full_coverage (y : ℝ) (hy : 0 < y) (hne : 1 - 0 + y ≠ 0) :
    deriv (fun x ↦ 1 / (1 - x + y)) 0 = 1 / (1 + y) ^ 2 := by
  have hder : HasDerivAt (fun x ↦ 1 / (1 - x + y)) _ 0 :=
    (hasDerivAt_const _ 1).fun_div (((hasDerivAt_id' _).const_sub 1).add_const y) (by positivity)
  rw [hder.deriv]
  ring

/-- The raster time T_R = As·Ds/Js satisfies Js·(dT_R/dJs)/T_R = −1, that is, d ln T_R/d ln Js = −1. -/
theorem raster_time_elasticity_in_current_eq_neg_one (Ds Js As : ℝ) (hDs : 0 < Ds) (hJs : 0 < Js) (hAs : 0 < As) :
    Js * deriv (fun Js ↦ As * Ds / Js) Js / (As * Ds / Js) = -1 := by
  have hder : HasDerivAt (fun Js ↦ As * Ds / Js) _ Js :=
    (hasDerivAt_const _ (As * Ds)).fun_div (hasDerivAt_id' _) (by positivity)
  rw [hder.deriv]
  field_simp
  ring

/-- At coverage y, the vector time T_V satisfies Js·(dT_V/dJs)/T_V = −y/(y + θ), that is, d ln T_V/d ln Js = −y/(y + θ), where θ = ms·tt·Js/Ds. -/
theorem vector_time_elasticity_in_current (y Ds Js ms tt As : ℝ) (hy : 0 < y) (hDs : 0 < Ds) (hJs : 0 < Js) (hms : 0 < ms)
    (htt : 0 < tt) (hAs : 0 < As) :
    Js * deriv (fun Js ↦ y * As * Ds / Js + ms * As * tt) Js / (y * As * Ds / Js + ms * As * tt) = (-y) / (y + ms * tt * Js / Ds) := by
  have hder : HasDerivAt (fun Js ↦ y * As * Ds / Js + ms * As * tt) _ Js :=
    ((hasDerivAt_const _ (y * As * Ds)).fun_div (hasDerivAt_id' _) (by positivity)).add_const (ms * As * tt)
  rw [hder.deriv]
  field_simp
  ring

/-- For a triangular lattice of holes, with y the area the beam could expose in one settling time, the derivative of the crossover period √(2(πz + y)/√3) with respect to the squared hole radius z, taken at z = 0, is √(2y/√3)·π/(2y). -/
theorem crossover_period_slope_in_squared_radius_at_zero (y : ℝ) (hy : 0 < y) :
    deriv (fun z ↦ √(2 * (π * z + y) / √3)) 0 = √(2 * y / √3) * π / (2 * y) := by
  have hder : HasDerivAt (fun z ↦ √(2 * (π * z + y) / √3)) _ 0 :=
    (((((hasDerivAt_id' _).const_mul π).add_const y).const_mul 2).div_const (√3)).sqrt (by positivity)
  rw [hder.deriv]
  grind

/-- When a return time z for each line of length x and width ps adds As·z/(ps·x) to the raster time, the speed-up at coverage y equals (1 + εθ)/(y + θ), where ε = z/(ps·x·ms·tt) and θ = ms·tt·Js/Ds. -/
theorem speedup_with_raster_line_return (x y z Ds Js ms tt ps As : ℝ) (hx : 0 < x) (hy : 0 < y) (hz : 0 < z) (hDs : 0 < Ds)
    (hJs : 0 < Js) (hms : 0 < ms) (htt : 0 < tt) (hps : 0 < ps) (hAs : 0 < As) :
    (As * Ds / Js + As * z / (ps * x)) / (y * As * Ds / Js + ms * As * tt) = (1 + z / (ps * x * ms * tt) * (ms * tt * Js / Ds)) / (y + ms * tt * Js / Ds) := by
  field_simp

/-- The derivative of the crossover current y/(1 − x) with respect to the dimensionless line-return parameter x, taken at x = 0, equals y, the crossover current without line return. -/
theorem crossover_current_slope_in_return_parameter_at_zero (y : ℝ) (hy : 0 < y) :
    deriv (fun x ↦ y / (1 - x)) 0 = y := by
  have hder : HasDerivAt (fun x ↦ y / (1 - x)) _ 0 :=
    (hasDerivAt_const _ y).fun_div ((hasDerivAt_id' _).const_sub 1) (by positivity)
  rw [hder.deriv]
  ring

end WritingTimesOfRasterAndVector
